import Mathlib

/-!
# Two-kernel image of a line grating under dipole illumination

A line grating is imaged in the scalar, thin-mask model with an aberration-free pupil. Two mutually incoherent source points of weight 1/2 illuminate it: one passes orders −1 and 0, the other 0 and +1. The transmission cross-coefficient (TCC) matrix over these orders then has trace 2 and nonzero eigenvalues 3/2 and 1/2, with normalised eigenvectors (1, 2, 1)/√6 and (−1, 0, 1)/√2, which give the first and second kernels.

b0 is the grating's amplitude in order 0, and b1 is its amplitude in each of the orders ±1; both are real and positive. th is the phase 2πx/p at position x for grating period p. ps is a share of the trace assigned to the first kernel, whose eigenvalue is then taken as 2·ps.
-/

open Real

namespace TwoKernelImageOfALine

/-- The intensities of the two kernels, weighted by the eigenvalues 3/2 and 1/2, add up to (b0 + b1 cos th)² + b1² sin² th. -/
theorem weighted_kernel_intensities_sum_to_grating_image (b0 b1 th : ℝ) (hb0 : 0 < b0) (hb1 : 0 < b1) (hth : 0 < th) :
    3 / 2 * ((2 * b0 + 2 * b1 * cos th) / √6) ^ 2 + 1 / 2 * (2 * b1 * sin th / √2) ^ 2 = (b0 + b1 * cos th) ^ 2 + b1 ^ 2 * (sin th) ^ 2 := by
  grind

/-- At x = 0, the first kernel's intensity with the assigned trace share ps, divided by (b0 + b1)², equals ps/(3/4). -/
theorem first_kernel_intensity_ratio_at_origin (b0 b1 ps : ℝ) (hb0 : 0 < b0) (hb1 : 0 < b1) (hps : 0 < ps) :
    2 * ps * ((2 * b0 + 2 * b1) / √6) ^ 2 / (b0 + b1) ^ 2 = ps / (3 / 4) := by
  field_simp
  rw [Real.sq_sqrt (by positivity)]
  ring

end TwoKernelImageOfALine
